import Mathlib

/-!
# Polarisability of two interacting point dipoles in the Silberstein–Applequist model

Two isotropic sites with constant polarisabilities aA and aB lie a distance d apart (Gaussian units). Their induced point dipoles interact electrostatically and minimise the energy in a static uniform field; a unique minimum requires d⁶ > 4·aA·aB. For a field of strength fld along or across the axis, the coupling t is 2/d³ or −1/d³ respectively. The dipole on A is μA = aA·(1+t·aB)·fld/(1−t²·aA·aB), μB follows by exchanging labels, and the pair's polarisability is α(t) = (aA+aB+2t·aA·aB)/(1−t²·aA·aB).

The parallel and perpendicular polarisabilities are apar and aperp when written in d, and pary and perpy when written in y = 1/d³. Abbreviations are sg = aA+aB, Pr = aA·aB and Den = (1−4·Pr·y²)(1−Pr·y²). For identical sites, ah is the site polarisability, xh = ah/d³, and parh is the pair's parallel polarisability.
-/

open Real

namespace PolarisabilityOfTwoInteractingPointDipoles

/-- Inserting the axial coupling t = 2/d³ into α(t) gives Silberstein's parallel polarisability, (aA + aB + 4·aA·aB/d³)/(1 − 4·aA·aB/d⁶). -/
theorem silberstein_parallel_from_axial_coupling (aA aB d apar : ℝ) (haA : 0 < aA) (haB : 0 < aB) (hd : 0 < d)
    (hne : 1 - 4 * aA * aB / d ^ 6 ≠ 0) (hne1 : 1 - (2 / d ^ 3) ^ 2 * aA * aB ≠ 0)
    (eapar : apar = (aA + aB + 4 * aA * aB / d ^ 3) / (1 - 4 * aA * aB / d ^ 6)) :
    (aA + aB + 2 * (2 / d ^ 3) * aA * aB) / (1 - (2 / d ^ 3) ^ 2 * aA * aB) = apar := by
  subst eapar
  ring

/-- Inserting the transverse coupling t = −1/d³ into α(t) gives Silberstein's perpendicular polarisability, (aA + aB − 2·aA·aB/d³)/(1 − aA·aB/d⁶). -/
theorem silberstein_perpendicular_from_transverse_coupling (aA aB d aperp : ℝ) (haA : 0 < aA) (haB : 0 < aB) (hd : 0 < d)
    (hne : 1 - aA * aB / d ^ 6 ≠ 0) (hne1 : 1 - ((-1) / d ^ 3) ^ 2 * aA * aB ≠ 0)
    (eaperp : aperp = (aA + aB - 2 * aA * aB / d ^ 3) / (1 - aA * aB / d ^ 6)) :
    (aA + aB + 2 * ((-1) / d ^ 3) * aA * aB) / (1 - ((-1) / d ^ 3) ^ 2 * aA * aB) = aperp := by
  subst eaperp
  ring

/-- The derivative of α(t) with respect to the coupling t at t = 0 is twice the product of the site polarisabilities. -/
theorem polarisability_slope_at_zero_coupling (aA aB Pr : ℝ) (haA : 0 < aA) (haB : 0 < aB) (hne : 1 - 0 ^ 2 * aA * aB ≠ 0)
    (ePr : Pr = aA * aB) :
    deriv (fun t ↦ (aA + aB + 2 * t * aA * aB) / (1 - t ^ 2 * aA * aB)) 0 = 2 * Pr := by
  subst ePr
  have hder : HasDerivAt (fun t ↦ (aA + aB + 2 * t * aA * aB) / (1 - t ^ 2 * aA * aB)) _ 0 :=
    (((((hasDerivAt_id' _).const_mul 2).mul_const aA).mul_const aB).const_add (aA + aB)).fun_div (((((hasDerivAt_id' _).fun_pow 2).mul_const aA).mul_const aB).const_sub 1) (by positivity)
  rw [hder.deriv]
  ring

/-- Over the common denominator Den, the parallel polarisability has the numerator sg + 4·Pr·y − sg·Pr·y² − 4·Pr²·y³. -/
theorem parallel_polarisability_over_common_denominator (aA aB y Pr Den pary sg : ℝ) (haA : 0 < aA) (haB : 0 < aB) (hy : 0 < y)
    (hne : 1 - (2 * y) ^ 2 * aA * aB ≠ 0) (hne1 : Den ≠ 0) (ePr : Pr = aA * aB)
    (eDen : Den = (1 - 4 * Pr * y ^ 2) * (1 - Pr * y ^ 2))
    (epary : pary = (aA + aB + 2 * (2 * y) * aA * aB) / (1 - (2 * y) ^ 2 * aA * aB))
    (esg : sg = aA + aB) :
    pary = (sg + 4 * Pr * y - sg * Pr * y ^ 2 - 4 * Pr ^ 2 * y ^ 3) / Den := by
  subst esg epary eDen ePr
  grind

/-- Over the common denominator Den, the perpendicular polarisability has the numerator sg − 2·Pr·y − 4·sg·Pr·y² + 8·Pr²·y³. -/
theorem perpendicular_polarisability_over_common_denominator (aA aB y Pr Den perpy sg : ℝ) (haA : 0 < aA) (haB : 0 < aB) (hy : 0 < y)
    (hne : 1 - (-y) ^ 2 * aA * aB ≠ 0) (hne1 : Den ≠ 0) (ePr : Pr = aA * aB)
    (eDen : Den = (1 - 4 * Pr * y ^ 2) * (1 - Pr * y ^ 2))
    (eperpy : perpy = (aA + aB + 2 * (-y) * aA * aB) / (1 - (-y) ^ 2 * aA * aB))
    (esg : sg = aA + aB) :
    perpy = (sg - 2 * Pr * y - 4 * sg * Pr * y ^ 2 + 8 * Pr ^ 2 * y ^ 3) / Den := by
  subst esg eperpy eDen ePr
  grind

/-- The anisotropy, the parallel minus the perpendicular polarisability, equals 3·Pr·y·(2 + sg·y − 4·Pr·y²)/Den. -/
theorem anisotropy_closed_form (aA aB y Pr Den pary perpy sg : ℝ) (haA : 0 < aA) (haB : 0 < aB) (hy : 0 < y)
    (hne : 1 - (2 * y) ^ 2 * aA * aB ≠ 0) (hne1 : 1 - (-y) ^ 2 * aA * aB ≠ 0)
    (hne2 : Den ≠ 0) (ePr : Pr = aA * aB)
    (eDen : Den = (1 - 4 * Pr * y ^ 2) * (1 - Pr * y ^ 2))
    (epary : pary = (aA + aB + 2 * (2 * y) * aA * aB) / (1 - (2 * y) ^ 2 * aA * aB))
    (eperpy : perpy = (aA + aB + 2 * (-y) * aA * aB) / (1 - (-y) ^ 2 * aA * aB))
    (esg : sg = aA + aB) :
    pary - perpy = 3 * Pr * y * (2 + sg * y - 4 * Pr * y ^ 2) / Den := by
  subst esg eperpy epary eDen ePr
  grind

/-- The mean polarisability (pary + 2·perpy)/3 equals (sg − 3·sg·Pr·y² + 4·Pr²·y³)/Den. -/
theorem mean_polarisability_closed_form (aA aB y Pr Den pary perpy sg : ℝ) (haA : 0 < aA) (haB : 0 < aB) (hy : 0 < y)
    (hne : 1 - (2 * y) ^ 2 * aA * aB ≠ 0) (hne1 : 1 - (-y) ^ 2 * aA * aB ≠ 0)
    (hne2 : Den ≠ 0) (ePr : Pr = aA * aB)
    (eDen : Den = (1 - 4 * Pr * y ^ 2) * (1 - Pr * y ^ 2))
    (epary : pary = (aA + aB + 2 * (2 * y) * aA * aB) / (1 - (2 * y) ^ 2 * aA * aB))
    (eperpy : perpy = (aA + aB + 2 * (-y) * aA * aB) / (1 - (-y) ^ 2 * aA * aB))
    (esg : sg = aA + aB) :
    (pary + 2 * perpy) / 3 = (sg - 3 * sg * Pr * y ^ 2 + 4 * Pr ^ 2 * y ^ 3) / Den := by
  subst esg eperpy epary eDen ePr
  grind

/-- The mean polarisability minus the sum of the site polarisabilities equals 2·Pr·y²·(sg·(1 − 2·Pr·y²) + 2·Pr·y)/Den. -/
theorem mean_polarisability_minus_additive_value (aA aB y Pr Den pary perpy sg : ℝ) (haA : 0 < aA) (haB : 0 < aB) (hy : 0 < y)
    (hne : 1 - (2 * y) ^ 2 * aA * aB ≠ 0) (hne1 : 1 - (-y) ^ 2 * aA * aB ≠ 0)
    (hne2 : Den ≠ 0) (ePr : Pr = aA * aB)
    (eDen : Den = (1 - 4 * Pr * y ^ 2) * (1 - Pr * y ^ 2))
    (epary : pary = (aA + aB + 2 * (2 * y) * aA * aB) / (1 - (2 * y) ^ 2 * aA * aB))
    (eperpy : perpy = (aA + aB + 2 * (-y) * aA * aB) / (1 - (-y) ^ 2 * aA * aB))
    (esg : sg = aA + aB) :
    (pary + 2 * perpy) / 3 - sg = 2 * Pr * y ^ 2 * (sg * (1 - 2 * Pr * y ^ 2) + 2 * Pr * y) / Den := by
  subst esg eperpy epary eDen ePr
  grind

/-- At fixed site polarisabilities, the derivative of the parallel polarisability with respect to the distance d equals −6t·μA·μB/(d·fld²). Here t = 2/d³, and μA and μB are the dipoles induced by a field along the axis. -/
theorem parallel_distance_derivative_from_induced_dipoles (aA aB d fld : ℝ) (haA : 0 < aA) (haB : 0 < aB) (hd : 0 < d) (hfld : 0 < fld)
    (hne : 1 - 4 * aA * aB / d ^ 6 ≠ 0) (hne1 : 1 - (2 / d ^ 3) ^ 2 * aA * aB ≠ 0) :
    deriv (fun d ↦ (aA + aB + 4 * aA * aB / d ^ 3) / (1 - 4 * aA * aB / d ^ 6)) d = (-6) * (2 / d ^ 3) * (aA * (1 + 2 / d ^ 3 * aB) * fld / (1 - (2 / d ^ 3) ^ 2 * aA * aB)) * (aB * (1 + 2 / d ^ 3 * aA) * fld / (1 - (2 / d ^ 3) ^ 2 * aA * aB)) / (d * fld ^ 2) := by
  have hder : HasDerivAt (fun d ↦ (aA + aB + 4 * aA * aB / d ^ 3) / (1 - 4 * aA * aB / d ^ 6)) _ d :=
    (((hasDerivAt_const _ (4 * aA * aB)).fun_div ((hasDerivAt_id' _).fun_pow 3) (by positivity)).const_add (aA + aB)).fun_div (((hasDerivAt_const _ (4 * aA * aB)).fun_div ((hasDerivAt_id' _).fun_pow 6) (by positivity)).const_sub 1) hne
  rw [hder.deriv]
  field_simp
  ring

/-- At fixed site polarisabilities, the derivative of the perpendicular polarisability with respect to the distance d equals −6t·μA·μB/(d·fld²). Here t = −1/d³, and μA and μB are the dipoles induced by a field across the axis. -/
theorem perpendicular_distance_derivative_from_induced_dipoles (aA aB d fld : ℝ) (haA : 0 < aA) (haB : 0 < aB) (hd : 0 < d) (hfld : 0 < fld)
    (hne : 1 - aA * aB / d ^ 6 ≠ 0) (hne1 : 1 - ((-1) / d ^ 3) ^ 2 * aA * aB ≠ 0) :
    deriv (fun d ↦ (aA + aB - 2 * aA * aB / d ^ 3) / (1 - aA * aB / d ^ 6)) d = (-6) * ((-1) / d ^ 3) * (aA * (1 + (-1) / d ^ 3 * aB) * fld / (1 - ((-1) / d ^ 3) ^ 2 * aA * aB)) * (aB * (1 + (-1) / d ^ 3 * aA) * fld / (1 - ((-1) / d ^ 3) ^ 2 * aA * aB)) / (d * fld ^ 2) := by
  have hder : HasDerivAt (fun d ↦ (aA + aB - 2 * aA * aB / d ^ 3) / (1 - aA * aB / d ^ 6)) _ d :=
    (((hasDerivAt_const _ (2 * aA * aB)).fun_div ((hasDerivAt_id' _).fun_pow 3) (by positivity)).const_sub (aA + aB)).fun_div (((hasDerivAt_const _ (aA * aB)).fun_div ((hasDerivAt_id' _).fun_pow 6) (by positivity)).const_sub 1) hne
  rw [hder.deriv]
  field_simp
  ring

/-- For two identical sites, Silberstein's parallel polarisability reduces to 2·ah/(1 − 2·xh). -/
theorem identical_sites_parallel_polarisability (ah d parh xh : ℝ) (hah : 0 < ah) (hd : 0 < d) (hne : 1 - 4 * ah * ah / d ^ 6 ≠ 0)
    (hne1 : 1 - 2 * xh ≠ 0)
    (eparh : parh = (ah + ah + 4 * ah * ah / d ^ 3) / (1 - 4 * ah * ah / d ^ 6))
    (exh : xh = ah / d ^ 3) :
    parh = 2 * ah / (1 - 2 * xh) := by
  subst exh eparh
  grind

/-- For two identical sites at fixed ah, the derivative of the parallel polarisability with respect to the distance d equals −3·parh²/d⁴. -/
theorem identical_sites_parallel_distance_derivative (ah d parh : ℝ) (hah : 0 < ah) (hd : 0 < d) (hne : 1 - 4 * ah * ah / d ^ 6 ≠ 0)
    (eparh : parh = (ah + ah + 4 * ah * ah / d ^ 3) / (1 - 4 * ah * ah / d ^ 6)) :
    deriv (fun d ↦ (ah + ah + 4 * ah * ah / d ^ 3) / (1 - 4 * ah * ah / d ^ 6)) d = (-3) * parh ^ 2 / d ^ 4 := by
  subst eparh
  have hder : HasDerivAt (fun d ↦ (ah + ah + 4 * ah * ah / d ^ 3) / (1 - 4 * ah * ah / d ^ 6)) _ d :=
    (((hasDerivAt_const _ (4 * ah * ah)).fun_div ((hasDerivAt_id' _).fun_pow 3) (by positivity)).const_add (ah + ah)).fun_div (((hasDerivAt_const _ (4 * ah * ah)).fun_div ((hasDerivAt_id' _).fun_pow 6) (by positivity)).const_sub 1) hne
  rw [hder.deriv]
  field_simp
  ring

end PolarisabilityOfTwoInteractingPointDipoles
